import Mathlib

/-!
# Active oxidation of silicon: oxygen coverage and threshold reaction probability

O₂ gas reacts with a hot silicon surface, no oxide layer grows, and the product leaves as gaseous SiO. In the first theorem, g is the constant number of oxygen atoms supplied by reaction per area and time, twice the number of O₂ molecules reacting. SiO leaves at the rate kr·Θ per area, where Θ is the number of adsorbed oxygen atoms per area and kr the desorption rate constant; t is the time since the surface was clean.

In the second theorem, the arriving molecules come from an equilibrium gas at temperature T. They react with a constant probability s₀ if their kinetic energy exceeds a threshold E, and not at all below it. With y = E/(kT), k being the Boltzmann constant, the reaction probability averaged over impacts is s₀(1 + y)e^(−y). At fixed E, the derivative with respect to ln T is −y·d/dy.
-/

open Real

namespace ActiveOxidationOfSiliconOxygenCoverage

/-- The oxygen coverage Θ(t) = (g/kr)(1 − e^(−kr·t)) changes at the rate g − kr·Θ(t), which is supply minus desorption. -/
theorem oxygen_coverage_satisfies_rate_equation (t kr g : ℝ) (ht : 0 < t) (hkr : 0 < kr) (hg : 0 < g) :
    deriv (fun t ↦ g / kr * (1 - exp ((-kr) * t))) t = g - kr * (g / kr * (1 - exp ((-kr) * t))) := by
  have hder : HasDerivAt (fun t ↦ g / kr * (1 - exp ((-kr) * t))) _ t :=
    (((hasDerivAt_id' _).const_mul (-kr)).exp.const_sub 1).const_mul (g / kr)
  rw [hder.deriv]
  field_simp
  ring

/-- For the factor (1 + y)e^(−y) of the averaged reaction probability, the derivative of its logarithm with respect to ln T, written as −y·d/dy, equals y²/(1 + y). -/
theorem log_derivative_of_threshold_reaction_probability (y : ℝ) (hy : 0 < y) :
    (-y) * deriv (fun y ↦ log ((1 + y) * exp (-y))) y = y ^ 2 / (1 + y) := by
  have hder : HasDerivAt (fun y ↦ log ((1 + y) * exp (-y))) _ y :=
    (((hasDerivAt_id' _).const_add 1).fun_mul (hasDerivAt_id' _).fun_neg.exp).log (by positivity)
  rw [hder.deriv]
  field_simp
  ring

end ActiveOxidationOfSiliconOxygenCoverage
